import Mathlib

/-!
# Algebraic steps toward the Kirkwood–Müller dispersion formula

Two neutral spherical particles A and B, a large distance d apart, have the non-retarded second-order dispersion energy −C₆/d⁶ (Gaussian units). C₆ is proportional to a weighted average of g = pq/(p+q), where p and q are excitation energies of A and B; ea and eb are their respective weighted means. The Kirkwood–Müller approximation evaluates g at these means and drops cross terms between electrons, replacing each mean by E* = 2e²Q/(3α). Here Q sums the electrons' mean squared distances from the particle's centre. For nondegenerate ground states, Langevin's formula χ = −e²Q/(6mc²) then gives C₆ ≈ C_KM = −6mc²α_Aα_B/(α_A/χ_A + α_B/χ_B). The symbol pa is one particle's polarizability α, ka is −χ, the magnitude of its diamagnetic susceptibility χ, ms the electron mass m, cl the speed of light c, and ch the elementary charge e.
-/

open Real

namespace AlgebraicStepsTowardTheKirkwoodM

/-- For positive excitation energies p, q and mean energies ea, eb, the product (eb²·p + ea²·q)(p + q) minus the square (eb·p − ea·q)² equals (ea + eb)²·p·q. -/
theorem excitation_energy_product_identity (p q ea eb : ℝ) (hp : 0 < p) (hq : 0 < q) (hea : 0 < ea) (heb : 0 < eb) :
    (eb ^ 2 * p + ea ^ 2 * q) * (p + q) - (eb * p - ea * q) ^ 2 = (ea + eb) ^ 2 * p * q := by
  ring

/-- For positive energies, g = pq/(p + q) equals the part (eb²·p + ea²·q)/(ea + eb)², which is linear in the excitation energies, minus the remainder (eb·p − ea·q)²/[(ea + eb)²(p + q)]. -/
theorem energy_factor_eq_linear_part_sub_square_term (p q ea eb : ℝ) (hp : 0 < p) (hq : 0 < q) (hea : 0 < ea) (heb : 0 < eb) :
    p * q / (p + q) = (eb ^ 2 * p + ea ^ 2 * q) / (ea + eb) ^ 2 - (eb * p - ea * q) ^ 2 / ((ea + eb) ^ 2 * (p + q)) := by
  field_simp
  ring

/-- Inserting Q = −6mc²χ/e² from Langevin's formula into the energy E* = 2e²Q/(3α) gives −4mc²χ/α. -/
theorem effective_energy_in_terms_of_susceptibility (pa ka ms cl ch : ℝ) (hpa : 0 < pa) (hka : 0 < ka) (hms : 0 < ms) (hcl : 0 < cl)
    (hch : 0 < ch) :
    2 * ch ^ 2 * ((-6) * ms * cl ^ 2 * (-ka) / ch ^ 2) / (3 * pa) = (-4) * ms * cl ^ 2 * (-ka) / pa := by
  field_simp
  ring

/-- For two particles with the same polarizability α and susceptibility χ, the Kirkwood–Müller expression −6mc²α²/(2α/χ) reduces to −3mc²αχ. -/
theorem kirkwood_muller_coefficient_for_identical_particles (pa ka ms cl : ℝ) (hpa : 0 < pa) (hka : 0 < ka) (hms : 0 < ms) (hcl : 0 < cl)
    (hne : 2 * pa / (-ka) ≠ 0) (hne1 : -ka ≠ 0) :
    (-6) * ms * cl ^ 2 * pa * pa / (2 * pa / (-ka)) = (-3) * ms * cl ^ 2 * pa * (-ka) := by
  field_simp
  ring

/-- The Kirkwood–Müller coefficient −3mc²αχ of two identical particles equals (3/4)α²E*, with E* = −4mc²χ/α. -/
theorem identical_particle_coefficient_in_terms_of_effective_energy (pa ka ms cl : ℝ) (hpa : 0 < pa) (hka : 0 < ka) (hms : 0 < ms) (hcl : 0 < cl) :
    (-3) * ms * cl ^ 2 * pa * (-ka) = 3 * pa ^ 2 * (4 * ms * cl ^ 2 * ka / pa) / 4 := by
  field_simp

/-- For positive excitation energies, the derivative of g = pq/(p + q) with respect to p, at fixed q, is q²/(p + q)². -/
theorem energy_factor_derivative_in_first_energy (p q : ℝ) (hp : 0 < p) (hq : 0 < q) :
    deriv (fun p ↦ p * q / (p + q)) p = q ^ 2 / (p + q) ^ 2 := by
  have hder : HasDerivAt (fun p ↦ p * q / (p + q)) _ p :=
    ((hasDerivAt_id' _).mul_const q).fun_div ((hasDerivAt_id' _).add_const q) (by positivity)
  rw [hder.deriv]
  ring

end AlgebraicStepsTowardTheKirkwoodM
